import Mathlib

/-!
# Steady surface state and zone split in cyclic layer growth

A substrate passes repeatedly through a zone of precursor A and a zone of precursor B. Each surface site is in one of two states: A irreversibly converts sites open to A into sites open to B, and B converts them back. Zone A converts the fraction a of the sites open to it, and zone B the fraction b. The fraction of all sites that are open to A on entry to zone A is xs in the steady state.

The Langmuir times of the half-reactions with A and B are s and w: in each zone, the fraction of sites still open to the precursor decays at the rate 1/s or 1/w. For a fixed total share of time in the two zones, the growth rate in the limit of short cycles is inversely proportional to 2(s + w) for equal zones and to (√s + √w)² for the best split.
-/

open Real

namespace SteadySurfaceStateAndZoneSplit

/-- With the entry fraction xs = b/(a + b − ab), zone A converts the same fraction of all surface sites as zone B converts back. -/
theorem steady_state_conversions_balance (a b xs : ℝ) (ha : 0 < a) (hb : 0 < b) (hne : a + b - a * b ≠ 0)
    (exs : xs = b / (a + b - a * b)) :
    a * xs = b * (1 - (1 - a) * xs) := by
  subst exs
  field_simp
  ring

/-- The difference between the term 2(s + w) for equal zones and the term (√s + √w)² for the best split is the square of the difference between the square roots of the two Langmuir times. -/
theorem equal_zones_sub_best_split_eq_sq (s w : ℝ) (hs : 0 < s) (hw : 0 < w) :
    2 * (s + w) - (√s + √w) ^ 2 = (√s - √w) ^ 2 := by
  grind

end SteadySurfaceStateAndZoneSplit
